import Mathlib

/-!
# Linear calibration: the least-squares line and the error of a concentration read from it

A sample's concentration is read from a straight line fitted by unweighted least squares to standards of exactly known concentration. Standards and sample follow one true line, with additive reading errors.

Three standards have concentrations k1, k2, k3 (mean km) and readings r1, r2, r3 (mean rm). Sk = Σ(ki − km)², and rb = Σ(ki − km)ri/Sk is the fitted slope. A trial line has height p at km and slope q.

For any number of standards, bt is the true slope, bt + dl the fitted slope, Dd the sample's true concentration minus the standards' mean concentration, and et0 and et the mean reading errors of sample and standards. The estimated concentration minus the standards' mean is then (bt·Dd + et0 − et)/(bt + dl). Wd abbreviates et0 − et − Dd·dl, and z scales all errors together.
-/

open Real

namespace LinearCalibrationTheLeastSquaresLine

/-- For three standards with Sk ≠ 0, the sum of the squared residuals from a trial line equals Σ(ri − rm)² − Sk·rb², which does not depend on the trial line, plus 3(p − rm)² + Sk(q − rb)². -/
theorem sum_of_squared_residuals_completed_square_three_standards (p q k1 k2 k3 r1 r2 r3 km Sk rb rm : ℝ) (hne : Sk ≠ 0) (ekm : km = (k1 + k2 + k3) / 3)
    (eSk : Sk = (k1 - km) ^ 2 + (k2 - km) ^ 2 + (k3 - km) ^ 2)
    (erb : rb = ((k1 - km) * r1 + (k2 - km) * r2 + (k3 - km) * r3) / Sk)
    (erm : rm = (r1 + r2 + r3) / 3) :
    (r1 - p - q * (k1 - km)) ^ 2 + (r2 - p - q * (k2 - km)) ^ 2 + (r3 - p - q * (k3 - km)) ^ 2 = (r1 - rm) ^ 2 + (r2 - rm) ^ 2 + (r3 - rm) ^ 2 - Sk * rb ^ 2 + 3 * (p - rm) ^ 2 + Sk * (q - rb) ^ 2 := by
  subst erm erb eSk ekm
  grind

/-- For positive bt, Dd, et, et0 and dl, the error of the estimated concentration is exactly Wd/bt, which is linear in the errors, minus Wd/bt times the ratio dl/(bt + dl) of the slope error to the fitted slope. -/
theorem concentration_error_eq_linear_term_minus_remainder (bt Dd et et0 dl Wd : ℝ) (hbt : 0 < bt) (hDd : 0 < Dd) (het : 0 < et) (het0 : 0 < et0)
    (hdl : 0 < dl) (eWd : Wd = et0 - et - Dd * dl) :
    (bt * Dd + et0 - et) / (bt + dl) - Dd = Wd / bt - Wd / bt * dl / (bt + dl) := by
  subst eWd
  field_simp
  ring

/-- For positive bt, Dd, et, et0 and dl, let the errors et0, et and dl all be multiplied by z. The estimated concentration, measured from the standards' mean, then has the derivative Wd/bt with respect to z at z = 0. -/
theorem first_order_concentration_error (bt Dd et et0 dl Wd : ℝ) (hbt : 0 < bt) (hDd : 0 < Dd) (het : 0 < et) (het0 : 0 < et0)
    (hdl : 0 < dl) (hne : bt + 0 * dl ≠ 0) (eWd : Wd = et0 - et - Dd * dl) :
    deriv (fun z ↦ (bt * Dd + z * (et0 - et)) / (bt + z * dl)) 0 = Wd / bt := by
  subst eWd
  have hder : HasDerivAt (fun z ↦ (bt * Dd + z * (et0 - et)) / (bt + z * dl)) _ 0 :=
    (((hasDerivAt_id' _).mul_const (et0 - et)).const_add (bt * Dd)).fun_div (((hasDerivAt_id' _).mul_const dl).const_add bt) (by positivity)
  rw [hder.deriv]
  field_simp
  ring

end LinearCalibrationTheLeastSquaresLine
